import Mathlib

/-!
# Round bond pads on a square lattice: gap, contact area and permitted offset

Two bonded layers carry cylindrical pads on a square lattice of pitch p. Each small pad, of diameter d2, must land entirely on its larger partner, of diameter d1, and different pairs must stay at least g apart. Landing limits the offset s between partner centres to (d1 − d2)/2, and isolation requires d1 ≤ p − g. The largest offset is therefore (p − g − d2)/2, at d1 = p − g. For an offset along a lattice axis, the gap to the nearest foreign large pad is p − s − (d1 + d2)/2. Tolerating all offsets up to a length b < (p − g)/2 requires d2 ≤ p − g − 2b. When the large and small diameters have errors ±e1 and ±e2, d2 denotes the nominal small diameter, and the best nominal large diameter is p − g − e1.
-/

open Real

namespace RoundBondPadsOnASquare

/-- With large diameter p − g and offset (p − g − d2)/2 along a lattice axis, the expression for the gap between a small pad and the nearest foreign large pad equals g. -/
theorem cross_gap_at_largest_axial_offset_eq_min_gap (p g d2 : ℝ) (hp : 0 < p) (hg : 0 < g) (hd2 : 0 < d2) :
    p - (p - g - d2) / 2 - (p - g + d2) / 2 = g := by
  ring

/-- The derivative of the largest contact area π(p − g − 2b)²/4 with respect to the required offset b is −π(p − g − 2b), minus the circumference of the largest permitted small pad. -/
theorem deriv_largest_contact_area_eq_neg_circumference (p g b : ℝ) (hp : 0 < p) (hg : 0 < g) (hb : 0 < b) :
    deriv (fun b ↦ π * (p - g - 2 * b) ^ 2 / 4) b = (-π) * (p - g - 2 * b) := by
  have hder : HasDerivAt (fun b ↦ π * (p - g - 2 * b) ^ 2 / 4) _ b :=
    (((((hasDerivAt_id' _).const_mul 2).const_sub (p - g)).fun_pow 2).const_mul π).div_const 4
  rw [hder.deriv]
  ring

/-- For the smallest large pad, of diameter (p − g − e1) − e1, facing the largest small pad, of diameter d2 + e2, the landing bound on the offset equals the error-free value (p − g − d2)/2 reduced by e1 and by e2/2. -/
theorem worst_case_landing_bound_with_diameter_errors (p g d2 e1 e2 : ℝ) (hp : 0 < p) (hg : 0 < g) (hd2 : 0 < d2) (he1 : 0 < e1) (he2 : 0 < e2) :
    (p - g - e1 - e1 - (d2 + e2)) / 2 = (p - g - d2) / 2 - e1 - e2 / 2 := by
  ring

end RoundBondPadsOnASquare
